import Mathlib

/-!
# Step response of gate loops with common-source inductance

Identical gallium nitride transistors in parallel share a source trace through which both gate and drain currents flow. All gate drives step equally from a steady operating point. The transistors stay in saturation with constant transconductance and zero output conductance, the gate-source capacitance is constant, and Miller and drain-source displacement currents are neglected. Each gate loop then responds as a damped second-order system.

The step response is the change in drain current divided by its final value. The variable x is the time multiplied by the undamped angular frequency of the loop. The damping ratio is z in the underdamped case (z < 1) and q in the overdamped case (q > 1), with ku = √(1 − z²) and ko = √(q² − 1). The symbol hu stands for exp(−z·x)·sin(ku·x)/ku.
-/

open Real

namespace StepResponseOfGateLoopsWith

/-- For a damping ratio below 1, the derivative of the step response with respect to the scaled time x is the exponentially damped sine hu. -/
theorem deriv_underdamped_step_response (x z ku hu : ℝ) (hx : 0 < x) (hz : 0 < z) (hne : ku ≠ 0) (hne1 : √(1 - z ^ 2) ≠ 0)
    (eku : ku = √(1 - z ^ 2)) (ehu : hu = exp ((-z) * x) * sin (ku * x) / ku) :
    deriv (fun x ↦ 1 - exp ((-z) * x) * (cos (√(1 - z ^ 2) * x) + z / √(1 - z ^ 2) * sin (√(1 - z ^ 2) * x))) x = hu := by
  subst ehu eku
  have hder : HasDerivAt (fun x ↦ 1 - exp ((-z) * x) * (cos (√(1 - z ^ 2) * x) + z / √(1 - z ^ 2) * sin (√(1 - z ^ 2) * x))) _ x :=
    (((hasDerivAt_id' _).const_mul (-z)).exp.fun_mul (((hasDerivAt_id' _).const_mul (√(1 - z ^ 2))).cos.fun_add (((hasDerivAt_id' _).const_mul (√(1 - z ^ 2))).sin.const_mul (z / √(1 - z ^ 2))))).const_sub 1
  rw [hder.deriv]
  grind

/-- For a damping ratio above 1, the derivative of the step response with respect to the scaled time x is exp(−q·x)·sinh(ko·x)/ko. -/
theorem deriv_overdamped_step_response (x q ko : ℝ) (hx : 0 < x) (hq : 0 < q) (hne : √(q ^ 2 - 1) ≠ 0) (hne1 : ko ≠ 0)
    (eko : ko = √(q ^ 2 - 1)) :
    deriv (fun x ↦ 1 - exp ((-q) * x) * (cosh (√(q ^ 2 - 1) * x) + q / √(q ^ 2 - 1) * sinh (√(q ^ 2 - 1) * x))) x = exp ((-q) * x) * sinh (ko * x) / ko := by
  subst eko
  have hder : HasDerivAt (fun x ↦ 1 - exp ((-q) * x) * (cosh (√(q ^ 2 - 1) * x) + q / √(q ^ 2 - 1) * sinh (√(q ^ 2 - 1) * x))) _ x :=
    (((hasDerivAt_id' _).const_mul (-q)).exp.fun_mul (((hasDerivAt_id' _).const_mul (√(q ^ 2 - 1))).cosh.fun_add (((hasDerivAt_id' _).const_mul (√(q ^ 2 - 1))).sinh.const_mul (q / √(q ^ 2 - 1))))).const_sub 1
  rw [hder.deriv]
  grind

end StepResponseOfGateLoopsWith
